import Mathlib

/-!
# Growth of surface undulations and protrusions in diffusion-controlled metal deposition

A metal is deposited under full diffusion control: the ion concentration is zero at the metal surface and cs at the outer edge of a diffusion layer of thickness Ls. The surface is a shallow undulation z = ε cos(k·x) about its mean plane z = 0, with small amplitude ε, wavenumber k and lateral coordinate x; z points into the solution. To first order in ε, the quasi-steady concentration is cs·z/Ls plus ε times a perturbation term. The symbol u stands for k·Ls.

The last theorem concerns a flat-topped protrusion with one-dimensional diffusion and an outer edge fixed relative to the substrate, initially at distance Ls from the base. Its height is much smaller than the gap between base and edge. Here q is the time divided by Ls²/(V·D·cs), with V the molar volume of the metal and D the diffusion coefficient of the ion.
-/

open Real

namespace GrowthOfSurfaceUndulationsAndProtrusions

/-- At the mean plane z = 0, the concentration perturbation per unit amplitude of the undulation equals −(cs/Ls)·cos(k·x). -/
theorem concentration_perturbation_at_mean_plane (x k Ls cs : ℝ) (hx : 0 < x) (hk : 0 < k) (hLs : 0 < Ls) (hcs : 0 < cs) :
    (-cs) / Ls * sinh (k * (Ls - 0)) / sinh (k * Ls) * cos (k * x) = (-cs) / Ls * cos (k * x) := by
  field_simp
  ring

/-- The derivative of the concentration perturbation per unit amplitude with respect to z, taken at the mean plane z = 0, is (cs/Ls)·k·coth(k·Ls)·cos(k·x). -/
theorem gradient_of_concentration_perturbation_at_mean_plane (x k Ls cs : ℝ) (hx : 0 < x) (hk : 0 < k) (hLs : 0 < Ls) (hcs : 0 < cs) :
    deriv (fun z ↦ (-cs) / Ls * sinh (k * (Ls - z)) / sinh (k * Ls) * cos (k * x)) 0 = cs / Ls * k * cosh (k * Ls) / sinh (k * Ls) * cos (k * x) := by
  have hder : HasDerivAt (fun z ↦ (-cs) / Ls * sinh (k * (Ls - z)) / sinh (k * Ls) * cos (k * x)) _ 0 :=
    (((((hasDerivAt_id' _).const_sub Ls).const_mul k).sinh.const_mul ((-cs) / Ls)).div_const (sinh (k * Ls))).mul_const (cos (k * x))
  rw [hder.deriv]
  ring

/-- For positive u, the derivative of u·cosh u − sinh u with respect to u is u·sinh u. -/
theorem deriv_u_cosh_sub_sinh (u : ℝ) (hu : 0 < u) :
    deriv (fun u ↦ u * cosh u - sinh u) u = u * sinh u := by
  have hder : HasDerivAt (fun u ↦ u * cosh u - sinh u) _ u :=
    ((hasDerivAt_id' _).fun_mul (hasDerivAt_id' _).cosh).fun_sub (hasDerivAt_id' _).sinh
  rw [hder.deriv]
  ring

/-- The ratio of the protrusion's height to its initial height, 1/√(1 − 2q), has a derivative with respect to q equal to the ratio itself divided by 1 − 2q. -/
theorem fixed_edge_height_satisfies_growth_equation (q : ℝ) (hq : 0 < q) (hne : √(1 - 2 * q) ≠ 0) (hne1 : 1 - 2 * q ≠ 0) :
    deriv (fun q ↦ 1 / √(1 - 2 * q)) q = 1 / √(1 - 2 * q) / (1 - 2 * q) := by
  have hder : HasDerivAt (fun q ↦ 1 / √(1 - 2 * q)) _ q :=
    (hasDerivAt_const _ 1).fun_div ((((hasDerivAt_id' _).const_mul 2).const_sub 1).sqrt hne1) hne
  rw [hder.deriv]
  grind

end GrowthOfSurfaceUndulationsAndProtrusions
